import Mathlib

/-!
# Fang–Howard width of a GaN electron channel: derivatives of the one-electron and Hartree energies

Electrons in p-type GaN occupy one subband next to an impenetrable AlGaN barrier at z = 0, with trial function ψ(z) = √(b³/2) z exp(−bz/2) for z > 0. Here b is an inverse length, and the mean depth is 3/b. The mass m along z and the SI permittivity ε are uniform; kk = ħ²/m and qq = e²/ε, with e the elementary charge. The fixed sheet densities are nd (ionised acceptors, lying deeper than the electrons) and nn (electrons). The field vanishes beyond the acceptors, and potential energies are zero at z = 0⁺.

The theorems take two expressions as given. The one-electron energy is E₁(b) = kk·b²/8 + 3·qq·nd/b + 33·qq·nn/(16b); summed over electrons, it counts each electron–electron interaction twice. The Hartree energy per electron, E(b), counts each once and has 32 in place of 16. Both omit the in-plane kinetic energy.
-/

open Real

namespace FangHowardWidthOfAGan

/-- For positive b, kk, qq, nd and nn, the derivative of the one-electron energy E₁ with respect to b is kk/(4b²) · [b³ − 12(qq/kk)(nd + 11·nn/16)]. -/
theorem one_electron_energy_derivative (b kk qq nd nn : ℝ) (hb : 0 < b) (hkk : 0 < kk) (hqq : 0 < qq) (hnd : 0 < nd)
    (hnn : 0 < nn) :
    deriv (fun b ↦ kk * b ^ 2 / 8 + 3 * qq * nd / b + 33 * qq * nn / (16 * b)) b = kk / (4 * b ^ 2) * (b ^ 3 - 12 * qq / kk * (nd + 11 * nn / 16)) := by
  have hder : HasDerivAt (fun b ↦ kk * b ^ 2 / 8 + 3 * qq * nd / b + 33 * qq * nn / (16 * b)) _ b :=
    (((((hasDerivAt_id' _).fun_pow 2).const_mul kk).div_const 8).fun_add ((hasDerivAt_const _ (3 * qq * nd)).fun_div (hasDerivAt_id' _) (by positivity))).fun_add ((hasDerivAt_const _ (33 * qq * nn)).fun_div ((hasDerivAt_id' _).const_mul 16) (by positivity))
  rw [hder.deriv]
  field_simp
  ring

/-- For positive b, kk, qq, nd and nn, the derivative of the Hartree energy per electron E with respect to b is kk/(4b²) · [b³ − 12(qq/kk)(nd + 11·nn/32)]. -/
theorem hartree_energy_per_electron_derivative (b kk qq nd nn : ℝ) (hb : 0 < b) (hkk : 0 < kk) (hqq : 0 < qq) (hnd : 0 < nd)
    (hnn : 0 < nn) :
    deriv (fun b ↦ kk * b ^ 2 / 8 + 3 * qq * nd / b + 33 * qq * nn / (32 * b)) b = kk / (4 * b ^ 2) * (b ^ 3 - 12 * qq / kk * (nd + 11 * nn / 32)) := by
  have hder : HasDerivAt (fun b ↦ kk * b ^ 2 / 8 + 3 * qq * nd / b + 33 * qq * nn / (32 * b)) _ b :=
    (((((hasDerivAt_id' _).fun_pow 2).const_mul kk).div_const 8).fun_add ((hasDerivAt_const _ (3 * qq * nd)).fun_div (hasDerivAt_id' _) (by positivity))).fun_add ((hasDerivAt_const _ (33 * qq * nn)).fun_div ((hasDerivAt_id' _).const_mul 32) (by positivity))
  rw [hder.deriv]
  field_simp
  ring

end FangHowardWidthOfAGan
